import Mathlib

/-!
# Acidity and Conductivity of Water Open to Carbon Dioxide

Water is in equilibrium with CO₂ gas at a fixed partial pressure; x is this pressure divided by 1 bar. The solution is ideal and dilute, and its only ions are H⁺, OH⁻, HCO₃⁻ and CO₃²⁻. Concentrations are divided by 1 mol/L, and v is that of H⁺.

The equilibrium constants are kd for the solubility of molecular CO₂, ky for its hydration to H₂CO₃, ka for the dissociation of H₂CO₃ into H⁺ and HCO₃⁻, k2 for that of HCO₃⁻ into H⁺ and CO₃²⁻, and q for the ionisation of water. The product of the H⁺ and HCO₃⁻ concentrations is r = ka·ky·kd·x. Thus OH⁻ has the concentration q/v, HCO₃⁻ r/v and CO₃²⁻ k2·r/v².

The constant molar ionic conductivities of H⁺, OH⁻ and HCO₃⁻ are aH, aO and aB. Conductivities of the solution are divided by 1 mol/L. Without carbonate in the charge balance, v = √(q + r).
-/

open Real

namespace AcidityAndConductivityOfWaterOpen

/-- When dissolved CO₂ and H₂CO₃ are counted together as one acid, the product of the H⁺ and HCO₃⁻ concentrations divided by the concentration of this acid is ka·ky/(1 + ky). -/
theorem composite_first_acid_constant (v x kd ky ka : ℝ) (hv : 0 < v) (hx : 0 < x) (hkd : 0 < kd) (hky : 0 < ky) (hka : 0 < ka) :
    v * (ka * ky * kd * x / v) / (kd * x + ky * kd * x) = ka * ky / (1 + ky) := by
  field_simp

/-- The H⁺ concentration minus those of OH⁻ and HCO₃⁻ and twice that of CO₃²⁻, multiplied by v², equals the cubic polynomial v³ − (q + r)v − 2·k2·r. -/
theorem charge_balance_times_sq_eq_cubic (v q r k2 : ℝ) (hv : 0 < v) (hq : 0 < q) (hr : 0 < r) (hk2 : 0 < k2) :
    v ^ 2 * (v - q / v - r / v - 2 * k2 * r / v ^ 2) = v ^ 3 - (q + r) * v - 2 * k2 * r := by
  field_simp
  ring

/-- With carbonate neglected and the H⁺ concentration equal to √(q + r), the contributions of H⁺, OH⁻ and HCO₃⁻ to the conductivity add up to (aH + aB)√(q + r) + (aO − aB)q/√(q + r). -/
theorem conductivity_without_carbonate_eq (q r aH aO aB : ℝ) (hq : 0 < q) (hr : 0 < r) (haH : 0 < aH) (haO : 0 < aO) (haB : 0 < aB) :
    aH * √(q + r) + aO * q / √(q + r) + aB * r / √(q + r) = (aH + aB) * √(q + r) + (aO - aB) * q / √(q + r) := by
  field_simp
  rw [Real.sq_sqrt (by positivity)]
  ring

/-- The derivative of the conductivity without carbonate, (aH + aB)v + (aO − aB)q/v, with respect to the H⁺ concentration v at constant q is aH + aB − (aO − aB)q/v². -/
theorem deriv_conductivity_wrt_hydrogen_ion (v q aH aO aB : ℝ) (hv : 0 < v) (hq : 0 < q) (haH : 0 < aH) (haO : 0 < aO) (haB : 0 < aB) :
    deriv (fun v ↦ (aH + aB) * v + (aO - aB) * q / v) v = aH + aB - (aO - aB) * q / v ^ 2 := by
  have hder : HasDerivAt (fun v ↦ (aH + aB) * v + (aO - aB) * q / v) _ v :=
    ((hasDerivAt_id' _).const_mul (aH + aB)).fun_add ((hasDerivAt_const _ ((aO - aB) * q)).fun_div (hasDerivAt_id' _) (by positivity))
  rw [hder.deriv]
  ring

end AcidityAndConductivityOfWaterOpen
